import Mathlib

/-!
# Conduction-band mass at a direct s–p gap with spin–orbit splitting

In a cubic crystal with inversion symmetry, an s-like conduction edge at k = 0 couples through k·p to a p-like valence triplet. Electrons are independent; spin–orbit coupling is k-independent and confined to these eight spin states.

Here g > 0 is the gap to the upper triplet level, d > 0 the spin–orbit splitting, and b = 2m₀P²/ħ² > 0 the Kane energy, with m₀ the free-electron mass and P the k·p coupling parameter. With z the energy above the conduction edge minus ħ²k²/(2m₀), and w = P²k², the secular equation is

F(z, w) = z(z + g)(z + g + d) − w(z + g + 2d/3) = 0.

The band-edge mass m* obeys m₀/m* = 1 + (b/3)[2/g + 1/(g + d)]. Both equations are taken as given. Finally, y = d/[3(g + d)].
-/

open Real

namespace ConductionBandMassAtADirect

/-- At z = w = 0, with ∂F/∂z assumed nonzero, the ratio −(∂F/∂w)/(∂F/∂z), which is the implicit-differentiation expression for the slope dz/dw of the conduction branch, equals the weighted inverse gap [2/g + 1/(g + d)]/3. -/
theorem secular_slope_eq_weighted_inverse_gap (g d : ℝ) (hg : 0 < g) (hd : 0 < d)
    (hne : deriv (fun z ↦ z * (z + g) * (z + g + d) - 0 * (z + g + 2 * d / 3)) 0 ≠ 0) :
    (-deriv (fun w ↦ 0 * (0 + g) * (0 + g + d) - w * (0 + g + 2 * d / 3)) 0) / deriv (fun z ↦ z * (z + g) * (z + g + d) - 0 * (z + g + 2 * d / 3)) 0 = (2 / g + 1 / (g + d)) / 3 := by
  have hder1 : HasDerivAt (fun w ↦ 0 * (0 + g) * (0 + g + d) - w * (0 + g + 2 * d / 3)) _ 0 :=
    ((hasDerivAt_id' _).mul_const (0 + g + 2 * d / 3)).const_sub (0 * (0 + g) * (0 + g + d))
  have hder2 : HasDerivAt (fun z ↦ z * (z + g) * (z + g + d) - 0 * (z + g + 2 * d / 3)) _ 0 :=
    (((hasDerivAt_id' _).fun_mul ((hasDerivAt_id' _).add_const g)).fun_mul (((hasDerivAt_id' _).add_const g).add_const d)).fun_sub ((((hasDerivAt_id' _).add_const g).add_const (2 * d / 3)).const_mul 0)
  rw [hder1.deriv, hder2.deriv]
  field_simp
  ring

/-- The expression 1 + (b/3)[2/g + 1/(g + d)] for m₀/m* equals 1 + (b/g)(1 − y), where y = d/[3(g + d)]. -/
theorem inverse_mass_eq_single_gap_form_with_spin_orbit_factor (g d b y : ℝ) (hg : 0 < g) (hd : 0 < d) (hb : 0 < b) (ey : y = d / (3 * (g + d))) :
    1 + b / 3 * (2 / g + 1 / (g + d)) = 1 + b / g * (1 - y) := by
  subst ey
  field_simp
  ring

/-- For the spin–orbit correction y = d/[3(g + d)], with 1 − y nonzero, the ratio y/(1 − y) equals d/(3g + 2d). -/
theorem spin_orbit_ratio_in_terms_of_gap_and_splitting (g d y : ℝ) (hg : 0 < g) (hd : 0 < d) (hne : 1 - y ≠ 0) (ey : y = d / (3 * (g + d))) :
    y / (1 - y) = d / (3 * g + 2 * d) := by
  subst ey
  grind

/-- The weighted inverse gap [2/g + 1/(g + d)]/3 exceeds the reciprocal of g + d/3, the gap to the triplet without spin–orbit coupling, by exactly 2d²/[3g(g + d)(3g + d)]. -/
theorem weighted_inverse_gap_sub_inverse_unsplit_gap (g d : ℝ) (hg : 0 < g) (hd : 0 < d) :
    (2 / g + 1 / (g + d)) / 3 - 1 / (g + d / 3) = 2 * d ^ 2 / (3 * g * (g + d) * (3 * g + d)) := by
  field_simp
  ring

end ConductionBandMassAtADirect
